import Mathlib

/-!
# Dissociative adsorption of Cl₂: coverage as a function of dose

Cl₂ adsorbs dissociatively from an ideal gas at constant pressure onto an initially empty surface with N sites per area. Molecules arrive with flux F and stick with probability S₀ if both probed sites are empty. Adatoms are randomly reshuffled and never desorb. At time t the dose is x = kt, with k = 2S₀F/N; the coverage is θ = x/(1+x) and the empty fraction u = 1−θ.

Adding Cl atoms with flux F₁ and single-site sticking probability S₁ introduces a = S₁F₁/(2S₀F), with inverse z = 1/a. Reaching a target empty fraction w then takes the dose x_w, where a·x_w = ln[(1+a/w)/(1+a)].

In the temperature theorem alone, x is the temperature T and a = E/k_B, where E is the barrier in S₀ ∝ exp(−E/(k_B·T)) and k_B is Boltzmann's constant; at fixed pressure F ∝ 1/√T.
-/

open Real

namespace DissociativeAdsorptionOfClCoverageAs

/-- At positive dose, the coverage θ = x/(1+x) satisfies dθ/dx = (1−θ)². -/
theorem coverage_satisfies_second_order_rate_law (x : ℝ) (hx : 0 < x) :
    deriv (fun x ↦ x / (1 + x)) x = (1 - x / (1 + x)) ^ 2 := by
  have hder : HasDerivAt (fun x ↦ x / (1 + x)) _ x :=
    (hasDerivAt_id' _).fun_div ((hasDerivAt_id' _).const_add 1) (by positivity)
  rw [hder.deriv]
  field_simp
  ring

/-- The coverage at dose 1/x equals the empty fraction at dose x: θ(1/x) = 1 − θ(x). -/
theorem coverage_at_reciprocal_dose_eq_empty_fraction (x : ℝ) (hx : 0 < x) :
    1 / x / (1 + 1 / x) = 1 - x / (1 + x) := by
  field_simp
  ring

/-- The linear approximation x exceeds the coverage x/(1+x) by the relative amount x. -/
theorem linear_uptake_relative_overshoot (x : ℝ) (hx : 0 < x) :
    x / (x / (1 + x)) - 1 = x := by
  field_simp
  ring

/-- The inverse-dose approximation 1/x exceeds the empty fraction 1/(1+x) by the relative amount 1/x. -/
theorem inverse_dose_tail_relative_overshoot (x : ℝ) (hx : 0 < x) :
    1 / x / (1 / (1 + x)) - 1 = 1 / x := by
  field_simp
  ring

/-- Doubling the dose from x to 2x raises the coverage by the relative amount 1/(1+2x). -/
theorem relative_coverage_gain_on_doubling_dose (x : ℝ) (hx : 0 < x) :
    2 * x / (1 + 2 * x) / (x / (1 + x)) - 1 = 1 / (1 + 2 * x) := by
  field_simp
  ring

/-- With g = 1/(1+2x) the relative coverage gain on doubling the dose, 2g/(1+g) equals the empty fraction 1/(1+x) before doubling. -/
theorem empty_fraction_from_doubling_gain (x : ℝ) (hx : 0 < x) :
    2 * (1 / (1 + 2 * x)) / (1 + 1 / (1 + 2 * x)) = 1 / (1 + x) := by
  field_simp
  ring

/-- The logarithmic sensitivity of the coverage to the dose, x·d(ln θ)/dx, equals the empty fraction 1/(1+x). -/
theorem dose_sensitivity_of_coverage_eq_empty_fraction (x : ℝ) (hx : 0 < x) :
    x * deriv (fun x ↦ log (x / (1 + x))) x = 1 / (1 + x) := by
  have hder : HasDerivAt (fun x ↦ log (x / (1 + x))) _ x :=
    ((hasDerivAt_id' _).fun_div ((hasDerivAt_id' _).const_add 1) (by positivity)).log (by positivity)
  rw [hder.deriv]
  field_simp
  ring

/-- For temperature x > 0 and a = E/k_B > 0, the temperature-dependent factor exp(−a/x)/√x of the rate constant k has logarithmic sensitivity a/x − 1/2 to temperature, that is, E/(k_B·T) − 1/2. -/
theorem temperature_sensitivity_of_rate_constant (x a : ℝ) (hx : 0 < x) (ha : 0 < a) :
    x * deriv (fun x ↦ log (exp ((-a) / x) / √x)) x = a / x - 1 / 2 := by
  have hder : HasDerivAt (fun x ↦ log (exp ((-a) / x) / √x)) _ x :=
    (((hasDerivAt_const _ (-a)).fun_div (hasDerivAt_id' _) (by positivity)).exp.fun_div ((hasDerivAt_id' _).sqrt (by positivity)) (by positivity)).log (by positivity)
  rw [hder.deriv]
  field_simp
  rw [Real.sq_sqrt (by positivity)]
  ring

/-- For positive dose x and atom admixture a, the empty fraction u = a/((1+a)·exp(ax) − 1) satisfies du/dx = −u² − au wherever its denominator is nonzero. -/
theorem empty_fraction_with_atoms_satisfies_rate_law (x a : ℝ) (hx : 0 < x) (ha : 0 < a) (hne : (1 + a) * exp (a * x) - 1 ≠ 0) :
    deriv (fun x ↦ a / ((1 + a) * exp (a * x) - 1)) x = (-(a / ((1 + a) * exp (a * x) - 1)) ^ 2) - a * a / ((1 + a) * exp (a * x) - 1) := by
  have hder : HasDerivAt (fun x ↦ a / ((1 + a) * exp (a * x) - 1)) _ x :=
    (hasDerivAt_const _ a).fun_div ((((hasDerivAt_id' _).const_mul a).exp.const_mul (1 + a)).sub_const 1) hne
  rw [hder.deriv]
  field_simp
  ring

/-- For positive a and w, the argument (1+a/w)/(1+a) of the logarithm in the required dose with atoms factors into a/(w(1+a)) times 1 + w/a. -/
theorem dose_logarithm_argument_factorization (a w : ℝ) (ha : 0 < a) (hw : 0 < w) :
    (1 + a / w) / (1 + a) = a / (w * (1 + a)) * (1 + w / a) := by
  field_simp
  ring

/-- The term ln((w+a)/a), which the factor 1 + w/a contributes to a·x_w, has derivative 1/a with respect to the target empty fraction w at w = 0. -/
theorem dose_correction_slope_at_zero_target (a : ℝ) (ha : 0 < a) :
    deriv (fun w ↦ log ((w + a) / a)) 0 = 1 / a := by
  have hder : HasDerivAt (fun w ↦ log ((w + a) / a)) _ 0 :=
    (((hasDerivAt_id' _).add_const a).div_const a).log (by positivity)
  rw [hder.deriv]
  field_simp
  ring

/-- Written in terms of z = 1/a, the scaled dose a·x_w is ln((z+1/w)/(z+1)). Its derivative with respect to z at z = 0 is −(1−w). -/
theorem scaled_dose_slope_at_zero_inverse_admixture (w : ℝ) (hw : 0 < w) :
    deriv (fun z ↦ log ((z + 1 / w) / (z + 1))) 0 = -(1 - w) := by
  have hder : HasDerivAt (fun z ↦ log ((z + 1 / w) / (z + 1))) _ 0 :=
    (((hasDerivAt_id' _).add_const (1 / w)).fun_div ((hasDerivAt_id' _).add_const 1) (by positivity)).log (by positivity)
  rw [hder.deriv]
  field_simp
  ring

end DissociativeAdsorptionOfClCoverageAs
